import Mathlib

/-!
# Microwave heating of a germanium film: absorbed fraction and slope of the heating curve

A germanium film of thickness d, temperature T and conductivity σ = σ₀·exp(−θ/T) receives a normally incident microwave of intensity I. It loses B(T⁴−T_w⁴) per area, with B constant and T_w the wall temperature. The field is uniform through the film, polarisation current is neglected, and the walls return no wave.

The film's own radiation multiplies the field by 1/(1+u), where u = Z₀σd/2 and Z₀ is the vacuum impedance. The reflected and transmitted fractions are taken as (u/(1+u))² and 1/(1+u)². Balancing absorption and loss gives the heating curve I = B(T⁴−T_w⁴)(1+u)²/(2u), whose stationary points mark ignition and extinction.

In the second theorem, y = T/T_w, q = θ/T_w, b = B·T_w⁴ and g = Z₀σ₀d/2, while v = g·exp(−q/y) is u at temperature T. The derivative is taken with respect to y.
-/

open Real

namespace MicrowaveHeatingOfAGermaniumFilm

/-- For u > 0, one minus the reflected fraction (u/(1+u))² minus the transmitted fraction 1/(1+u)² equals 2u/(1+u)², the absorbed fraction of the incident intensity. -/
theorem absorbed_fraction_eq_one_sub_reflected_sub_transmitted (u : ℝ) (hu : 0 < u) :
    1 - (u / (1 + u)) ^ 2 - 1 / (1 + u) ^ 2 = 2 * u / (1 + u) ^ 2 := by
  field_simp
  ring

/-- For positive q, b, g and y with y⁴ ≠ 1, the logarithm of the heating curve I = b(y⁴−1)(1+v)²/(2v), where v = g·exp(−q/y) varies with y, has the derivative 4y³/(y⁴−1) − (q/y²)(1−v)/(1+v) with respect to the reduced temperature y. -/
theorem deriv_log_steady_state_intensity (q b g y v : ℝ) (hq : 0 < q) (hb : 0 < b) (hg : 0 < g) (hy : 0 < y) (hne : y ^ 4 - 1 ≠ 0)
    (ev : v = g * exp ((-q) / y)) :
    deriv (fun y ↦ log (b * (y ^ 4 - 1) * (1 + g * exp ((-q) / y)) ^ 2 / (2 * (g * exp ((-q) / y))))) y = 4 * y ^ 3 / (y ^ 4 - 1) - q / y ^ 2 * (1 - v) / (1 + v) := by
  subst ev
  have hder : HasDerivAt (fun y ↦ log (b * (y ^ 4 - 1) * (1 + g * exp ((-q) / y)) ^ 2 / (2 * (g * exp ((-q) / y))))) _ y :=
    ((((((hasDerivAt_id' _).fun_pow 4).sub_const 1).const_mul b).fun_mul (((((hasDerivAt_const _ (-q)).fun_div (hasDerivAt_id' _) (by positivity)).exp.const_mul g).const_add 1).fun_pow 2)).fun_div ((((hasDerivAt_const _ (-q)).fun_div (hasDerivAt_id' _) (by positivity)).exp.const_mul g).const_mul 2) (by positivity)).log (by positivity)
  rw [hder.deriv]
  field_simp
  ring

end MicrowaveHeatingOfAGermaniumFilm
